import Mathlib

/-!
# Steps towards the electron mobility with acoustic-phonon and ionised-impurity scattering

Nondegenerate electrons in a parabolic, isotropic band drift in a weak, uniform, steady electric field. Acoustic phonons and ionised impurities scatter them elastically and independently, so the two relaxation rates add at each energy. The relaxation time for phonons is proportional to E^(−1/2), the one for impurities to E^(3/2), where E is the electron energy from the band edge.

x is E/(k_B·T), and X is the value of x at which the two relaxation times are equal. t is x/X, and sv is the dimensionless integration variable of an auxiliary integral that expresses t/(1 + t²) through a cosine. p and u are the relaxation times for phonons and for impurities at the same energy, and p·u/(p + u) is the combined relaxation time. lam is a positive number that sets the weights lam² of p and (1 − lam)² of u in a weighted sum.
-/

open Real

namespace StepsTowardsTheElectronMobilityWith

/-- The fraction x³/(x² + X²), which multiplies exp(−x) in the integral for the combined mobility relative to the phonon mobility, equals x minus X²·x/(x² + X²). -/
theorem mobility_integrand_fraction_split (x X : ℝ) (hx : 0 < x) (hX : 0 < X) :
    x ^ 3 / (x ^ 2 + X ^ 2) = x - X ^ 2 * x / (x ^ 2 + X ^ 2) := by
  field_simp
  ring

/-- The derivative of exp(−t·sv)·(sin sv − t·cos sv)/(1 + t²) with respect to sv is exp(−t·sv)·cos sv. -/
theorem deriv_antiderivative_of_damped_cosine (t sv : ℝ) (ht : 0 < t) (hsv : 0 < sv) :
    deriv (fun sv ↦ exp ((-t) * sv) * (sin sv - t * cos sv) / (1 + t ^ 2)) sv = exp ((-t) * sv) * cos sv := by
  have hder : HasDerivAt (fun sv ↦ exp ((-t) * sv) * (sin sv - t * cos sv) / (1 + t ^ 2)) _ sv :=
    (((hasDerivAt_id' _).const_mul (-t)).exp.fun_mul ((hasDerivAt_id' _).sin.fun_sub ((hasDerivAt_id' _).cos.const_mul t))).div_const (1 + t ^ 2)
  rw [hder.deriv]
  field_simp
  ring

/-- The weighted sum lam²·p + (1 − lam)²·u of the two relaxation times, minus the combined relaxation time p·u/(p + u), equals the square of lam·p − (1 − lam)·u divided by p + u. -/
theorem weighted_relaxation_times_sub_combined_eq_square_div_sum (p u lam : ℝ) (hp : 0 < p) (hu : 0 < u) (hlam : 0 < lam) :
    lam ^ 2 * p + (1 - lam) ^ 2 * u - p * u / (p + u) = (lam * p - (1 - lam) * u) ^ 2 / (p + u) := by
  field_simp
  ring

end StepsTowardsTheElectronMobilityWith
